import Mathlib

/-!
# Saturating damage in arsenic-implanted silicon

Arsenic ions enter initially undamaged silicon. In a fixed depth cell the defect density n grows with dose D as dn/dD = g(1 − n/n_s), with constant g and n_s and no annealing. Here dose is D; gen is the generation coefficient g (defects created per volume per unit dose, before recombination); sat is the saturation density n_s; and m1 is the density on the curve n(D) = n_s[1 − exp(−gD/n_s)].

The symbols a and b are the densities read at doses D₁ and 2D₁. From them one forms qab = b/a − 1, which in the model equals exp(−gD₁/n_s), the inferred saturation density Sab = a²/(2a − b), and the coefficient Aab = 2·qab/(1 − qab).
-/

open Real

namespace SaturatingDamageInArsenicImplantedSilicon

/-- For positive sat, gen and dose, the derivative of the damage curve sat·(1 − exp(−gen·dose/sat)) with respect to dose equals gen·(1 − m1/sat), where m1 is the defect density at that dose. -/
theorem damage_curve_satisfies_rate_equation (sat gen dose m1 : ℝ) (hsat : 0 < sat) (hgen : 0 < gen) (hdose : 0 < dose)
    (em1 : m1 = sat * (1 - exp ((-gen) * dose / sat))) :
    deriv (fun dose ↦ sat * (1 - exp ((-gen) * dose / sat))) dose = gen * (1 - m1 / sat) := by
  subst em1
  have hder : HasDerivAt (fun dose ↦ sat * (1 - exp ((-gen) * dose / sat))) _ dose :=
    ((((hasDerivAt_id' _).const_mul (-gen)).div_const sat).exp.const_sub 1).const_mul sat
  rw [hder.deriv]
  field_simp
  ring

/-- The damage curve gives zero defect density at zero dose. -/
theorem damage_curve_vanishes_at_zero_dose (sat gen : ℝ) (hsat : 0 < sat) (hgen : 0 < gen) :
    sat * (1 - exp ((-gen) * 0 / sat)) = 0 := by
  norm_num

/-- For positive readings a and b with b ≠ 2a, the relative sensitivity of the inferred saturation density Sab = a²/(2a − b) to the reading a at fixed b is (a/Sab)·∂Sab/∂a = −Aab. -/
theorem relative_sensitivity_of_saturation_density_to_lower_dose_reading (a b qab Aab Sab : ℝ) (ha : 0 < a) (hb : 0 < b) (hne : 1 - qab ≠ 0)
    (hne1 : 2 * a - b ≠ 0) (hne2 : Sab ≠ 0) (eqab : qab = b / a - 1)
    (eAab : Aab = 2 * qab / (1 - qab)) (eSab : Sab = a ^ 2 / (2 * a - b)) :
    a * deriv (fun a ↦ a ^ 2 / (2 * a - b)) a / Sab = -Aab := by
  subst eSab eAab eqab
  have hder : HasDerivAt (fun a ↦ a ^ 2 / (2 * a - b)) _ a :=
    ((hasDerivAt_id' _).fun_pow 2).fun_div (((hasDerivAt_id' _).const_mul 2).sub_const b) hne1
  rw [hder.deriv]
  field_simp
  ring

end SaturatingDamageInArsenicImplantedSilicon
